import Mathlib

/-!
# Regularising the variational Monte Carlo energy gradient at a node: polynomial weight and hydrogen example

In variational Monte Carlo, the gradient of the energy E with respect to a parameter p of the trial function Ψ is the mean of X = 2(HΨ/Ψ−E)(∂Ψ/∂p)/Ψ. To make its variance finite, X is multiplied by a weight f = αx²+βx⁴+zx⁶ wherever x = |Ψ|/(ε|∇Ψ|) is below 1, ε being a chosen width. Requiring f(1)=1 and f′(1)=0 gives α=2+z and β=−1−2z; cancelling the bias linear in ε gives z=7. fx and fr stand for f/x and f/x².

For hydrogen, in atomic units, Ψ = (r−p)exp(−r/2), with electron–nucleus distance r and node radius p. Zp is ∫Ψ²r²dr, Dp is −1/8−E, Xp is X, and qp is the radial probability density; their closed forms are premises. s = Ψ/|∇Ψ| is a coordinate near the node, us is u = r−p as a function of s, and Us is s²·qp·Xp²·du/ds at p=3.
-/

open Real

namespace RegularisingTheVariationalMonteCarloEnergy

/-- With α = 2 + z and β = −1 − 2z, the sum α/3 + β/5 + z/7, which is the term-by-term integral of the weight from 0 to 1, equals 7/15 + 8z/105. -/
theorem weight_integral_in_terms_of_sextic_coefficient (z : ℝ) :
    (2 + z) / 3 + ((-1) - 2 * z) / 5 + z / 7 = 7 / 15 + 8 * z / 105 := by
  ring

/-- The weight 9x² − 15x⁴ + 7x⁶ equals x times 9x − 15x³ + 7x⁵. -/
theorem weight_factors_through_x (x f fx : ℝ) (ef : f = 9 * x ^ 2 - 15 * x ^ 4 + 7 * x ^ 6)
    (efx : fx = 9 * x - 15 * x ^ 3 + 7 * x ^ 5) :
    x * fx = f := by
  subst efx ef
  ring

/-- The weight 9x² − 15x⁴ + 7x⁶ equals x² times 9 − 15x² + 7x⁴. -/
theorem weight_factors_through_x_squared (x f fr : ℝ) (ef : f = 9 * x ^ 2 - 15 * x ^ 4 + 7 * x ^ 6)
    (efr : fr = 9 - 15 * x ^ 2 + 7 * x ^ 4) :
    x ^ 2 * fr = f := by
  subst efr ef
  ring

/-- For p > 0 and s > 0, the hydrogen trial function satisfies Ψ/(dΨ/dr) = s at the radius r = p + s/(1 + s/2), provided dΨ/dr is non-zero there. -/
theorem trial_function_over_radial_derivative_eq_node_coordinate (p s us : ℝ) (hp : 0 < p) (hs : 0 < s)
    (hne : deriv (fun r ↦ (r - p) * exp ((-r) / 2)) (p + us) ≠ 0)
    (eus : us = s / (1 + s / 2)) :
    (p + us - p) * exp ((-(p + us)) / 2) / deriv (fun r ↦ (r - p) * exp ((-r) / 2)) (p + us) = s := by
  subst eus
  have hder : HasDerivAt (fun r ↦ (r - p) * exp ((-r) / 2)) _ (p + s / (1 + s / 2)) :=
    ((hasDerivAt_id' _).sub_const p).fun_mul ((hasDerivAt_id' _).fun_neg.div_const 2).exp
  rw [hder.deriv]
  field_simp
  ring

/-- For s > 0, the radial offset from the node, u = s/(1 + s/2), has the derivative du/ds = 1/(1 + s/2)². -/
theorem deriv_radial_offset_wrt_node_coordinate (s : ℝ) (hs : 0 < s) :
    deriv (fun s ↦ s / (1 + s / 2)) s = 1 / (1 + s / 2) ^ 2 := by
  have hder : HasDerivAt (fun s ↦ s / (1 + s / 2)) _ s :=
    (hasDerivAt_id' _).fun_div (((hasDerivAt_id' _).div_const 2).const_add 1) (by positivity)
  rw [hder.deriv]
  ring

/-- For a node radius p > 0 and at any r > 0 off the node, the radial probability density times the gradient estimator equals −[(p − 2)r + 2·Dp·r²(r − p)]·exp(−r)/Zp. -/
theorem first_moment_integrand_closed_form (r p Zp Dp Xp qp : ℝ) (hr : 0 < r) (hp : 0 < p) (hne : 2 * Zp ≠ 0)
    (hne1 : r * (r - p) ^ 2 ≠ 0) (hne2 : r - p ≠ 0) (hne3 : Zp ≠ 0)
    (eZp : Zp = 2 * (p ^ 2 - 6 * p + 12)) (eDp : Dp = (p - 2) ^ 2 / (2 * Zp))
    (eXp : Xp = (-(p - 2)) / (r * (r - p) ^ 2) - 2 * Dp / (r - p))
    (eqp : qp = r ^ 2 * (r - p) ^ 2 * exp (-r) / Zp) :
    qp * Xp = (-((p - 2) * r + 2 * Dp * r ^ 2 * (r - p))) * exp (-r) / Zp := by
  subst eqp eXp eDp eZp
  field_simp
  ring

/-- For a node radius of 3 bohr and at any r > 0 off the node, the radial probability density times the gradient estimator equals −(e⁻³/6)(3 + 5u/2 + u² + u³/6)·exp(−u), where u = r − 3. -/
theorem first_moment_integrand_at_node_radius_three (r : ℝ) (hr : 0 < r) (hne : 2 * (3 ^ 2 - 6 * 3 + 12) ≠ 0) (hne1 : r * (r - 3) ^ 2 ≠ 0)
    (hne2 : r - 3 ≠ 0) (hne3 : 2 * (2 * (3 ^ 2 - 6 * 3 + 12)) ≠ 0) :
    r ^ 2 * (r - 3) ^ 2 * exp (-r) / (2 * (3 ^ 2 - 6 * 3 + 12)) * ((-(3 - 2)) / (r * (r - 3) ^ 2) - 2 * ((3 - 2) ^ 2 / (2 * (2 * (3 ^ 2 - 6 * 3 + 12)))) / (r - 3)) = (-(exp (-3) / 6)) * (3 + 5 * (r - 3) / 2 + (r - 3) ^ 2 + (r - 3) ^ 3 / 6) * exp (-(r - 3)) := by
  simp only [Real.exp_add, Real.exp_sub, Real.exp_neg]
  field_simp
  ring

/-- Take the second-moment integrand for a node radius of 3 bohr, (e⁻³/6)(1 + (3 + u)u/6)²·exp(−u)/u², at u = s/(1 + s/2) with s > 0. Multiplying it by s² and by the Jacobian 1/(1 + s/2)² cancels the factor 1/u² and leaves Us = (e⁻³/6)(1 + (3 + u)u/6)²·exp(−u). -/
theorem scaled_second_moment_integrand_in_node_coordinate (s us Us : ℝ) (hs : 0 < s) (eus : us = s / (1 + s / 2))
    (eUs : Us = exp (-3) / 6 * (1 + (3 + us) * us / 6) ^ 2 * exp (-us)) :
    s ^ 2 * (exp (-3) / 6 * (1 + (3 + us) * us / 6) ^ 2 * exp (-us) / us ^ 2) / (1 + s / 2) ^ 2 = Us := by
  subst eUs eus
  field_simp

end RegularisingTheVariationalMonteCarloEnergy
